import Mathlib

/-!
# Guaranteed single-domain radius of a slightly spheroidal ferromagnet

A ferromagnetic sphere with uniaxial anisotropy and no applied field is slightly deformed into a spheroid of equal volume. Below a guaranteed radius (that of the sphere of equal volume), its lowest-energy state is uniformly magnetised. This radius follows from the demagnetising factor along the easy axis and the lowest nonzero eigenvalue of −∇² with zero normal derivative at the surface, both taken to first order in the deformation.

s is ln(c/a), with c the semi-axis along the symmetry axis and a the one across it. cc is the cosine of the angle between the easy axis and the symmetry axis. qq is the smallest positive root of j₁′(q) = 0, with j₁ the spherical Bessel function; the identities use only that qq is positive and qq² ≠ 2.
-/

open Real

namespace GuaranteedSingleDomainRadiusOfA

/-- With demagnetising factors 1/3 − 4s/15 along the symmetry axis and 1/3 + 2s/15 across it, the factor along the easy axis is (1 − (4s/5)·P₂)/3, where P₂ = (3cc² − 1)/2. -/
theorem easy_axis_demagnetising_factor (s cc : ℝ) :
    (1 / 3 - 4 * s / 15) * cc ^ 2 + (1 / 3 + 2 * s / 15) * (1 - cc ^ 2) = (1 - 4 * s / 5 * (3 * cc ^ 2 - 1) / 2) / 3 := by
  ring

/-- If the derivative along the symmetry axis contributes the share p = 3/5 + 4/(5(qq² − 2)) to the integral of |∇u|² for the mode u along that axis, then the relative decrease of its eigenvalue per unit s, 2p − 2/3, equals 8(qq² + 1)/(15(qq² − 2)). -/
theorem axial_mode_eigenvalue_coefficient (qq : ℝ) (hqq : 0 < qq) (hne : 5 * (qq ^ 2 - 2) ≠ 0) (hne1 : 15 * (qq ^ 2 - 2) ≠ 0) :
    2 * (3 / 5 + 4 / (5 * (qq ^ 2 - 2))) - 2 / 3 = 8 * (qq ^ 2 + 1) / (15 * (qq ^ 2 - 2)) := by
  grind

/-- For an elongated particle with its easy axis along the symmetry axis, the relative decrease of the guaranteed radius per unit s is half the eigenvalue coefficient 8(qq² + 1)/(15(qq² − 2)) minus 2/5. This difference equals 2(8 − qq²)/(15(qq² − 2)). -/
theorem radius_reduction_coefficient_for_axial_easy_axis (qq : ℝ) (hqq : 0 < qq) (hne : 15 * (qq ^ 2 - 2) ≠ 0) :
    4 * (qq ^ 2 + 1) / (15 * (qq ^ 2 - 2)) - 2 / 5 = 2 * (8 - qq ^ 2) / (15 * (qq ^ 2 - 2)) := by
  grind

end GuaranteedSingleDomainRadiusOfA
